import Mathlib

/-!
# The GGA gradient coefficient and the lattice-constant errors of two solids

In a generalised gradient approximation, the local exchange energy density is multiplied by the enhancement factor F = 1 + kap − kap/(1 + mus·s²/kap). Here s = |∇n|/(2k_F n) is the reduced gradient of the electron density n, with k_F = (3π²n)^(1/3); mus is the gradient coefficient μ, and kap is the parameter κ, held fixed.

Take two cubic solids with static nuclei at zero temperature. Suppose mus = mua reproduces the reference lattice constant of the first, and mus = mub that of the second. To first order, their relative lattice-constant errors are Sa·(mus − mua) and Sb·(mus − mub), where the sensitivities Sa and Sb are the derivatives of the logarithm of each lattice constant with respect to mus at mua and mub, respectively. The weighted mean mustar is (Sa²·mua + Sb²·mub)/(Sa² + Sb²). The theorems assume s, mus, kap, Sa, Sb, mua and mub positive.
-/

open Real

namespace TheGgaGradientCoefficientAndThe

/-- At fixed s and kap, the derivative of the exchange enhancement factor with respect to the gradient coefficient mus is s²/(1 + mus·s²/kap)². -/
theorem enhancement_factor_deriv_gradient_coefficient (s mus kap : ℝ) (hs : 0 < s) (hmus : 0 < mus) (hkap : 0 < kap) :
    deriv (fun mus ↦ 1 + kap - kap / (1 + mus * s ^ 2 / kap)) mus = s ^ 2 / (1 + mus * s ^ 2 / kap) ^ 2 := by
  have hder : HasDerivAt (fun mus ↦ 1 + kap - kap / (1 + mus * s ^ 2 / kap)) _ mus :=
    ((hasDerivAt_const _ kap).fun_div ((((hasDerivAt_id' _).mul_const (s ^ 2)).div_const kap).const_add 1) (by positivity)).const_sub (1 + kap)
  rw [hder.deriv]
  field_simp
  ring

/-- The sum of the squared linear lattice-constant errors of the two solids has zero derivative with respect to mus at the weighted mean mustar. -/
theorem squared_lattice_error_sum_stationary_at_weighted_mean (Sa Sb mua mub mustar : ℝ) (hSa : 0 < Sa) (hSb : 0 < Sb) (hmua : 0 < mua)
    (hmub : 0 < mub) (emustar : mustar = (Sa ^ 2 * mua + Sb ^ 2 * mub) / (Sa ^ 2 + Sb ^ 2)) :
    deriv (fun mus ↦ Sa ^ 2 * (mus - mua) ^ 2 + Sb ^ 2 * (mus - mub) ^ 2) mustar + 1 = 1 := by
  subst emustar
  have hder : HasDerivAt (fun mus ↦ Sa ^ 2 * (mus - mua) ^ 2 + Sb ^ 2 * (mus - mub) ^ 2) _ ((Sa ^ 2 * mua + Sb ^ 2 * mub) / (Sa ^ 2 + Sb ^ 2)) :=
    ((((hasDerivAt_id' _).sub_const mua).fun_pow 2).const_mul (Sa ^ 2)).fun_add ((((hasDerivAt_id' _).sub_const mub).fun_pow 2).const_mul (Sb ^ 2))
  rw [hder.deriv]
  field_simp
  ring

/-- At mus = mustar, the sum of the squared linear lattice-constant errors of the two solids equals Sa²·Sb²·(mua − mub)²/(Sa² + Sb²). -/
theorem squared_lattice_error_sum_at_weighted_mean (Sa Sb mua mub mustar : ℝ) (hSa : 0 < Sa) (hSb : 0 < Sb) (hmua : 0 < mua)
    (hmub : 0 < mub) (emustar : mustar = (Sa ^ 2 * mua + Sb ^ 2 * mub) / (Sa ^ 2 + Sb ^ 2)) :
    Sa ^ 2 * (mustar - mua) ^ 2 + Sb ^ 2 * (mustar - mub) ^ 2 = Sa ^ 2 * Sb ^ 2 * (mua - mub) ^ 2 / (Sa ^ 2 + Sb ^ 2) := by
  subst emustar
  field_simp
  ring

end TheGgaGradientCoefficientAndThe
